import Mathlib

/-!
# Resolving an impulse on a cantilever in thermal and readout noise

A cantilever mode with effective mass xm = m, angular resonance frequency xw = ω₀ and energy damping rate xg = Γ receives an ablation impulse. Thermal force and readout noise are independent and white, with one-sided densities S_F = 4k_BT·mΓ and S_n; xth = k_BT. At angular frequency u = ω, the recorded displacement noise has density S_n(|D|² + εω₀⁴)/|D|², where D = ω₀² − ω² − iΓω. The ratio of thermal displacement noise to readout noise is xe = ε = S_F/(m²ω₀⁴S_n) at zero frequency and xR = R = 4k_BT/(mω₀²ΓS_n) at resonance. The noise is whitened using a fictitious oscillator with W² = ω₀²√(1 + ε), Λ² = Γ² + 2(W² − ω₀²) and D_W = W² − ω² − iΛω. The matched-filter impulse resolution s₀ in the high-Q approximation is taken as given: s₀⁴ = m²ω₀²S_n(S_F + m²ω₀²Γ²S_n).
-/

open Real

namespace ResolvingAnImpulseOnACantilever

/-- The numerator |D|² + εω₀⁴ of the recorded noise density equals |D_W|² = (W² − ω²)² + Λ²ω², the corresponding squared modulus for the fictitious oscillator. -/
theorem noise_numerator_eq_fictitious_oscillator_modulus_sq (u xw xg xe : ℝ) (hu : 0 < u) (hxw : 0 < xw) (hxg : 0 < xg) (hxe : 0 < xe) :
    (xw ^ 2 - u ^ 2) ^ 2 + xg ^ 2 * u ^ 2 + xe * xw ^ 4 = (xw ^ 2 * √(1 + xe) - u ^ 2) ^ 2 + (xg ^ 2 + 2 * (xw ^ 2 * √(1 + xe) - xw ^ 2)) * u ^ 2 := by
  grind

/-- The squared damped angular frequency W² − Λ²/4 of the fictitious oscillator equals (W² + ω₀²)/2 − Γ²/4. -/
theorem fictitious_oscillator_damped_frequency_sq (xw xg xe : ℝ) (hxw : 0 < xw) (hxg : 0 < xg) (hxe : 0 < xe) :
    xw ^ 2 * √(1 + xe) - (xg ^ 2 + 2 * (xw ^ 2 * √(1 + xe) - xw ^ 2)) / 4 = (xw ^ 2 * √(1 + xe) + xw ^ 2) / 2 - xg ^ 2 / 4 := by
  ring

/-- With S_F = 4k_BT·mΓ and S_n = 4k_BT/(mω₀²ΓR), the high-Q expression for s₀⁴ equals (4mk_BT)²(1 + R)/R². -/
theorem high_q_resolution_fourth_power_in_resonant_noise_ratio (xw xg xm xth xR : ℝ) (hxw : 0 < xw) (hxg : 0 < xg) (hxm : 0 < xm) (hxth : 0 < xth)
    (hxR : 0 < xR) :
    xm ^ 2 * xw ^ 2 * (4 * xth / (xm * xw ^ 2 * xg * xR)) * (4 * xth * xm * xg + xm ^ 2 * xw ^ 2 * xg ^ 2 * (4 * xth / (xm * xw ^ 2 * xg * xR))) = (4 * xm * xth) ^ 2 * (1 + xR) / xR ^ 2 := by
  field_simp
  ring

end ResolvingAnImpulseOnACantilever
